import Mathlib

/-!
# Layer inversion of a silicide–polysilicon stack by silicon diffusion

Silicon diffuses from a lower polysilicon layer up through a CoSi₂ film into a coarser silicon layer. The grains are square columns spanning each layer, with fixed sides a below and b above. All grain boundaries have energy g per area, and w is the volume per silicon atom. Per plan area, the lower layer holds m silicon atoms and both layers together hold M0.

In the silicide, of thickness l, mobile silicon is an ideal dilute species with diffusivity D in a steady state. Its number density is cu at the upper interface, and x is the height above the lower interface. The chemical potential of silicon at the lower interface minus that at the upper one, divided by kT, is q. For small q, the time to consume the lower layer is proportional to a·b/(b − a) at fixed values of the other parameters.
-/

open Real

namespace LayerInversionOfASilicidePolysilicon

/-- The derivative of the total grain-boundary energy per plan area with respect to the number m of silicon atoms per plan area in the lower layer, at fixed total M0, is 2gw(1/a − 1/b). -/
theorem deriv_boundary_energy_wrt_lower_silicon (g w a b m M0 : ℝ) (hg : 0 < g) (hw : 0 < w) (ha : 0 < a) (hb : 0 < b) (hm : 0 < m)
    (hM0 : 0 < M0) :
    deriv (fun m ↦ 2 * g * (m * w / a + (M0 - m) * w / b)) m = 2 * g * w * (1 / a - 1 / b) := by
  have hder : HasDerivAt (fun m ↦ 2 * g * (m * w / a + (M0 - m) * w / b)) _ m :=
    ((((hasDerivAt_id' _).mul_const w).div_const a).fun_add ((((hasDerivAt_id' _).const_sub M0).mul_const w).div_const b)).const_mul (2 * g)
  rw [hder.deriv]
  ring

/-- For the linear density profile cu·(exp q − (exp q − 1)·x/l), Fick's first law gives the upward silicon flux D·cu·(exp q − 1)/l. -/
theorem flux_of_linear_density_profile (x l D cu q : ℝ) (hx : 0 < x) (hl : 0 < l) (hD : 0 < D) (hcu : 0 < cu) (hq : 0 < q) :
    (-D) * deriv (fun x ↦ cu * (exp q - (exp q - 1) * x / l)) x = D * cu * (exp q - 1) / l := by
  have hder : HasDerivAt (fun x ↦ cu * (exp q - (exp q - 1) * x / l)) _ x :=
    ((((hasDerivAt_id' _).const_mul (exp q - 1)).div_const l).const_sub (exp q)).const_mul cu
  rw [hder.deriv]
  ring

/-- The logarithmic derivative of the grain-size factor a·b/(b − a) of the inversion time with respect to the lower column side, d ln(a·b/(b − a))/d ln a, is b/(b − a). -/
theorem log_sensitivity_to_lower_column_side (a b : ℝ) (ha : 0 < a) (hb : 0 < b) (hne : b - a ≠ 0) :
    deriv (fun a ↦ a * b / (b - a)) a * (b - a) / b = b / (b - a) := by
  have hder : HasDerivAt (fun a ↦ a * b / (b - a)) _ a :=
    ((hasDerivAt_id' _).mul_const b).fun_div ((hasDerivAt_id' _).const_sub b) hne
  rw [hder.deriv]
  field_simp
  ring

end LayerInversionOfASilicidePolysilicon
